import Mathlib

/-!
# Nuclear modulation factors in electron spin echoes

An electron spin 1/2 in high field couples to mutually non-interacting, unpolarised nuclei; pulses are instantaneous and relaxation is absent. The three-pulse echo (delays τ, T) is the average over the electron manifolds α, β of products of single-nucleus factors: p1, p2 for nuclei 1, 2 in α, and q1, q2 in β.

Without quadrupole interaction, a nucleus with Larmor frequency wI and secular and pseudosecular hyperfine couplings Ah, Bh (all angular frequencies) precesses about (±Bh/2, 0, ±Ah/2 − wI), upper signs for α. These vectors have lengths ω_α, ω_β and enclose the angle θ; k = sin²θ. In manifold α, y = k sin²(ω_βτ/2) sin²(ω_α(τ+T)/2); for β, exchange the indices. The spin-1/2 factor is v = 1 − 2y, and the spin-5/2 factor with the same parameters is (16v⁵ − 16v³ + 3v)/3. These expressions are taken as given.
-/

open Real

namespace NuclearModulationFactorsInElectronSpin

/-- For two nuclei, the three-pulse echo (p1·p2 + q1·q2)/2 minus the product of the echoes (p1 + q1)/2 and (p2 + q2)/2 of each nucleus alone equals (p1 − q1)(p2 − q2)/4. -/
theorem three_pulse_echo_minus_simple_product (p1 p2 q1 q2 : ℝ) :
    (p1 * p2 + q1 * q2) / 2 - (p1 + q1) * (p2 + q2) / 4 = (p1 - q1) * (p2 - q2) / 4 := by
  ring

/-- For positive wI, Ah and Bh, the quantity k = 1 − cos²θ, with cos²θ written through the dot product and squared lengths of the two precession vectors, equals (Bh·wI)²/(ω_α² ω_β²). -/
theorem sin_sq_angle_between_precession_axes (wI Ah Bh : ℝ) (hwI : 0 < wI) (hAh : 0 < Ah) (hBh : 0 < Bh)
    (hne : ((wI - Ah / 2) ^ 2 + Bh ^ 2 / 4) * ((wI + Ah / 2) ^ 2 + Bh ^ 2 / 4) ≠ 0) :
    1 - ((-Bh ^ 2) / 4 + (Ah / 2 - wI) * ((-Ah) / 2 - wI)) ^ 2 / (((wI - Ah / 2) ^ 2 + Bh ^ 2 / 4) * ((wI + Ah / 2) ^ 2 + Bh ^ 2 / 4)) = (Bh * wI) ^ 2 / (((wI - Ah / 2) ^ 2 + Bh ^ 2 / 4) * ((wI + Ah / 2) ^ 2 + Bh ^ 2 / 4)) := by
  field_simp
  ring

/-- For y > 0, the spin-5/2 factor (16v⁵ − 16v³ + 3v)/3 with v = 1 − 2y equals 1 − (70/3)y + (448/3)y² − 384y³ + (1280/3)y⁴ − (512/3)y⁵. -/
theorem spin_five_halves_factor_expansion (y : ℝ) (hy : 0 < y) :
    (16 * (1 - 2 * y) ^ 5 - 16 * (1 - 2 * y) ^ 3 + 3 * (1 - 2 * y)) / 3 = 1 - 70 / 3 * y + 448 / 3 * y ^ 2 - 384 * y ^ 3 + 1280 / 3 * y ^ 4 - 512 / 3 * y ^ 5 := by
  ring

end NuclearModulationFactorsInElectronSpin
